import Mathlib

/-!
# Green function of a dangling bond in the Weaire–Thorpe model of silicon: two algebraic identities

A threefold-coordinated Si atom is the root of an infinite tree in which every other atom has four neighbours. Each atom carries four orthonormal sp³ hybrids of energy zero; one hybrid of the root atom is dangling. The coupling between any two different hybrids of one atom is −a, and that between the two hybrids sharing a bond is −b, with a, b > 0. The variable y is −E, where E is the energy measured from the hybrid energy.

Let G be minus the Green function of the dangling hybrid at E. Cutting a bond leaves a branch with the same Green function, which gives the quadratic equation

y b² G² − B G + (y − 2a) = 0, B = y(y − 2a) + b² − 3a².

Combinations of an atom's three bonded hybrids whose amplitudes sum to zero have a pole where G = (y + a)/b².
-/

open Real

namespace GreenFunctionOfADanglingBond

/-- The discriminant B² − 4b²y(y − 2a) of the quadratic equation for G is the product of y(y − 2a) − (b − √3 a)² and y(y − 2a) − (b + √3 a)². -/
theorem green_function_discriminant_factorization (a b y : ℝ) (ha : 0 < a) (hb : 0 < b) :
    (y * (y - 2 * a) + b ^ 2 - 3 * a ^ 2) ^ 2 - 4 * b ^ 2 * y * (y - 2 * a) = (y * (y - 2 * a) - (b - √3 * a) ^ 2) * (y * (y - 2 * a) - (b + √3 * a) ^ 2) := by
  grind

/-- Inserting the pole condition G = (y + a)/b² of the zero-sum combinations into the left side of the quadratic equation for G gives 3a((y + a)²/b² − 1). -/
theorem green_function_quadratic_at_zero_sum_pole_condition (a b y : ℝ) (ha : 0 < a) (hb : 0 < b) :
    y * (y + a) ^ 2 / b ^ 2 - (y * (y - 2 * a) + b ^ 2 - 3 * a ^ 2) * (y + a) / b ^ 2 + y - 2 * a = 3 * a * ((y + a) ^ 2 / b ^ 2 - 1) := by
  field_simp
  ring

end GreenFunctionOfADanglingBond
